import Mathlib

/-!
# Sensitivity of a chemical transport flux to reaction enthalpy and entropy

A pure solid A is carried from the hot to the cold end of a tube by the endothermic reaction A(s) + B(g) = C(g). The gases are ideal, their total pressure P is uniform, and equilibrium holds at both ends, with no reaction between them. B and C counter-diffuse mole for mole over the length L with diffusion coefficient D, without thermal diffusion.

With T the mean temperature, q = ΔH°/(RT) and s = ΔS°/R are the reduced standard reaction enthalpy and entropy, both positive here. To first order in the temperature difference ΔT between the ends, the flux of A is J = J₀ q / (4 cosh²((q − s)/2)), where J₀ = PDΔT/(RT²L). The function differentiated in the theorems is ln(4J/J₀) = log q − 2 log(cosh((q − s)/2)).
-/

open Real

namespace SensitivityOfAChemicalTransportFlux

/-- At fixed reduced standard reaction entropy s, the derivative of the log flux ln(4J/J₀) with respect to the reduced standard reaction enthalpy q is 1/q − tanh((q − s)/2). -/
theorem deriv_log_flux_wrt_reduced_enthalpy (q s : ℝ) (hq : 0 < q) (hs : 0 < s) :
    deriv (fun q ↦ log q - 2 * log (cosh ((q - s) / 2))) q = 1 / q - tanh ((q - s) / 2) := by
  have hder : HasDerivAt (fun q ↦ log q - 2 * log (cosh ((q - s) / 2))) _ q :=
    ((hasDerivAt_id' _).log (by positivity)).fun_sub (((((hasDerivAt_id' _).sub_const s).div_const 2).cosh.log (by positivity)).const_mul 2)
  rw [hder.deriv]
  rw [Real.tanh_eq_sinh_div_cosh]
  field_simp

/-- At fixed reduced standard reaction enthalpy q, the derivative of the log flux ln(4J/J₀) with respect to the reduced standard reaction entropy s is tanh((q − s)/2). -/
theorem deriv_log_flux_wrt_reduced_entropy (q s : ℝ) (hq : 0 < q) (hs : 0 < s) :
    deriv (fun s ↦ log q - 2 * log (cosh ((q - s) / 2))) s = tanh ((q - s) / 2) := by
  have hder : HasDerivAt (fun s ↦ log q - 2 * log (cosh ((q - s) / 2))) _ s :=
    (((((hasDerivAt_id' _).const_sub q).div_const 2).cosh.log (by positivity)).const_mul 2).const_sub (log q)
  rw [hder.deriv]
  rw [Real.tanh_eq_sinh_div_cosh]
  field_simp

end SensitivityOfAChemicalTransportFlux
